import Mathlib

/-!
# Ionic charge transfer in a TiO₂/Al₂O₃ bilayer

At constant voltage and temperature, oxygen vacancies move from the TiO₂ interface through a mobile zone of the Al₂O₃ to a blocking plane. The transferred charge per area S lowers the driving field by S divided by an effective permittivity. The layers TiO₂ and Al₂O₃ have the absolute static permittivities eT and eA and the thicknesses lT and lA.

Only forward hops are kept, so the current density falls exponentially with S, by a factor e for each charge per area S₁. From S = 0 at time zero, this gives exp(S/S₁) = g(t) = 1 + k·t, where k is the initial current density divided by S₁. The time um is the time already elapsed, and tm is the further time.
-/

open Real

namespace IonicChargeTransferInATio

/-- When the mobile zone fills the whole Al₂O₃ layer, the effective permittivity eA / (1 − (lA/eA)/(lT/eT + lA/eA)) equals eA + eT·lA/lT. -/
theorem effective_permittivity_of_full_width_zone (eT eA lT lA : ℝ) (heT : 0 < eT) (heA : 0 < eA) (hlT : 0 < lT) (hlA : 0 < lA)
    (hne : 1 - lA / eA / (lT / eT + lA / eA) ≠ 0) :
    eA / (1 - lA / eA / (lT / eT + lA / eA)) = eA + eT * lA / lT := by
  field_simp
  ring

/-- The function g(t) = 1 + k·t satisfies g(um + tm) = g(um)·g(tm/g(um)) for positive um, tm and k. -/
theorem linear_growth_satisfies_time_scaling_equation (tm um k : ℝ) (htm : 0 < tm) (hum : 0 < um) (hk : 0 < k) :
    1 + k * (um + tm) = (1 + k * um) * (1 + k * tm / (1 + k * um)) := by
  field_simp
  ring

end IonicChargeTransferInATio
